import Mathlib

/-!
# Dimensionless flux of a Bingham paste squeezed between discs

A Bingham paste with yield stress τ_y and constant plastic viscosity η is squeezed slowly between two rigid, parallel discs a small gap h apart. It sticks to both faces and flows outward, symmetrically about the midplane. The symbol x is the magnitude of the shear stress at the faces divided by τ_y; the paste flows where x > 1. The symbol g is the dimensionless radial flux, g = 12ηq/(τ_y h²), where q is the radial velocity integrated across the gap. The flow law gives g = 2x − 3 + 1/x², which the theorems take as a premise. The integral of g³ over x enters the relation between the gap and the wall stress at the rim under a given load.
-/

open Real

namespace DimensionlessFluxOfABinghamPaste

/-- The dimensionless flux g = 2x − 3 + 1/x² equals (x − 1)²(2x + 1)/x². -/
theorem bingham_flux_factored (x g : ℝ) (hx : 0 < x) (eg : g = 2 * x - 3 + 1 / x ^ 2) :
    g = (x - 1) ^ 2 * (2 * x + 1) / x ^ 2 := by
  subst eg
  field_simp
  ring

/-- The cube of the dimensionless flux g is written out as a sum of powers of the stress ratio x, from 8x³ down to 1/x⁶. -/
theorem bingham_flux_cubed_expanded (x g : ℝ) (hx : 0 < x) (eg : g = 2 * x - 3 + 1 / x ^ 2) :
    g ^ 3 = 8 * x ^ 3 - 36 * x ^ 2 + 54 * x - 15 - 36 / x + 27 / x ^ 2 + 6 / x ^ 3 - 9 / x ^ 4 + 1 / x ^ 6 := by
  subst eg
  field_simp
  ring

end DimensionlessFluxOfABinghamPaste
